import Mathlib

/-!
# Sidewall scattering in a metal with a cylindrical Fermi surface

A model layered metal with a cylindrical Fermi surface (radius kf, plane spacing dd, Fermi speed v) forms a line between sidewalls at y=0 and y=W, perpendicular to its planes. Degenerate electrons of charge −q obey the linearized Boltzmann equation in a field Ef along the line, with mean free path L and relaxation time L/v. The walls reflect a fraction ps specularly and the rest diffusely.

The in-plane angle between velocity and field is th; s = sin(th), u = W/(L·s), and hb is ħ. fp is −∂f₀/∂ε, minus the energy derivative of the equilibrium distribution. The departure from equilibrium is δf = −q·Ef·L·cos(th)·fp·g, where g is the fraction of the bulk drift acquired at position y. For electrons leaving y=0,

g = 1−(1−ps)·exp(−y/(L·s))/(1−ps·exp(−u)).

Its width average is 1−φ, with the lost fraction

φ = (1−ps)(1−exp(−u))/(u(1−ps·exp(−u))).
-/

open Real

namespace SidewallScatteringInAMetalWith

/-- For ps > 0 and nonzero denominators, the function −δf = q·Ef·L·cos(th)·fp·g satisfies the linearized Boltzmann equation v·sin(th)·∂(−δf)/∂y + (v/L)·(−δf) = q·Ef·v·cos(th)·fp. -/
theorem distribution_solves_linearized_boltzmann_equation (y L W th q Ef v fp ps : ℝ) (hy : 0 < y) (hL : 0 < L) (hW : 0 < W) (hth : 0 < th)
    (hq : 0 < q) (hEf : 0 < Ef) (hv : 0 < v) (hfp : 0 < fp) (hps : 0 < ps)
    (hne : 1 - ps * exp ((-W) / (L * sin th)) ≠ 0) (hne1 : L * sin th ≠ 0) :
    v * sin th * deriv (fun y ↦ q * Ef * L * cos th * fp * (1 - (1 - ps) * exp ((-y) / (L * sin th)) / (1 - ps * exp ((-W) / (L * sin th))))) y + v / L * q * Ef * L * cos th * fp * (1 - (1 - ps) * exp ((-y) / (L * sin th)) / (1 - ps * exp ((-W) / (L * sin th)))) = q * Ef * v * cos th * fp := by
  have hder : HasDerivAt (fun y ↦ q * Ef * L * cos th * fp * (1 - (1 - ps) * exp ((-y) / (L * sin th)) / (1 - ps * exp ((-W) / (L * sin th))))) _ y :=
    (((((hasDerivAt_id' _).fun_neg.div_const (L * sin th)).exp.const_mul (1 - ps)).div_const (1 - ps * exp ((-W) / (L * sin th)))).const_sub 1).const_mul (q * Ef * L * cos th * fp)
  rw [hder.deriv]
  grind

/-- For s > 0, ps > 0 and a nonzero denominator, the drift fraction g satisfies L·s·∂g/∂y + g = 1. -/
theorem drift_fraction_solves_reduced_boltzmann_equation (y L W s ps : ℝ) (hy : 0 < y) (hL : 0 < L) (hW : 0 < W) (hs : 0 < s) (hps : 0 < ps)
    (hne : 1 - ps * exp ((-W) / (L * s)) ≠ 0) :
    L * s * deriv (fun y ↦ 1 - (1 - ps) * exp ((-y) / (L * s)) / (1 - ps * exp ((-W) / (L * s)))) y + 1 - (1 - ps) * exp ((-y) / (L * s)) / (1 - ps * exp ((-W) / (L * s))) = 1 := by
  have hder : HasDerivAt (fun y ↦ 1 - (1 - ps) * exp ((-y) / (L * s)) / (1 - ps * exp ((-W) / (L * s)))) _ y :=
    ((((hasDerivAt_id' _).fun_neg.div_const (L * s)).exp.const_mul (1 - ps)).div_const (1 - ps * exp ((-W) / (L * s)))).const_sub 1
  rw [hder.deriv]
  field_simp
  ring

/-- The state count 2/(2π)³, the Fermi-surface area per unit angle (2π/dd)·kf, the energy-integral factor 1/(hb·v), the factor q·v from the current and the factor q·L from δf multiply to q²·kf·L/(2π²·hb·dd), the prefactor of the current density per unit field. -/
theorem current_density_prefactor (L q v hb dd kf : ℝ) (hL : 0 < L) (hq : 0 < q) (hv : 0 < v) (hhb : 0 < hb) (hdd : 0 < dd)
    (hkf : 0 < kf) :
    2 / (2 * π) ^ 3 * (2 * π / dd) * kf / (hb * v) * q * v * q * L = q ^ 2 * kf * L / (2 * π ^ 2 * hb * dd) := by
  field_simp

/-- For u > 0, ps > 0 and ps ≠ 1, the reciprocal of the lost fraction splits as 1/φ = ps·u/(1 − ps) + u/(1 − exp(−u)). -/
theorem reciprocal_lost_fraction_as_sum (u ps : ℝ) (hu : 0 < u) (hps : 0 < ps) (hne : (1 - ps) * (1 - exp (-u)) ≠ 0)
    (hne1 : 1 - ps ≠ 0) (hne2 : 1 - exp (-u) ≠ 0) :
    u * (1 - ps * exp (-u)) / ((1 - ps) * (1 - exp (-u))) = ps * u / (1 - ps) + u / (1 - exp (-u)) := by
  field_simp
  ring

/-- For u > 0, the term u/(1 − exp(−u)) of 1/φ has the derivative exp(−u)·(exp(u) − 1 − u)/(1 − exp(−u))² with respect to u. -/
theorem derivative_of_specularity_independent_term (u : ℝ) (hu : 0 < u) (hne : 1 - exp (-u) ≠ 0) (hne1 : (1 - exp (-u)) ^ 2 ≠ 0) :
    deriv (fun u ↦ u / (1 - exp (-u))) u = exp (-u) * (exp u - 1 - u) / (1 - exp (-u)) ^ 2 := by
  have hder : HasDerivAt (fun u ↦ u / (1 - exp (-u))) _ u :=
    (hasDerivAt_id' _).fun_div ((hasDerivAt_id' _).fun_neg.exp.const_sub 1) hne
  rw [hder.deriv]
  simp only [Real.exp_add, Real.exp_sub, Real.exp_neg]
  field_simp

/-- For ps > 0, the bulk resistivity 2π·hb·dd/(q²·kf·L) times the first-order relative excess (4/(3π))·(1 − ps)·L/W of a wide line equals 8·hb·dd·(1 − ps)/(3·q²·kf·W). The mean free path L cancels in this product. -/
theorem first_order_excess_resistivity_independent_of_mean_free_path (L W q hb dd kf ps : ℝ) (hL : 0 < L) (hW : 0 < W) (hq : 0 < q) (hhb : 0 < hb)
    (hdd : 0 < dd) (hkf : 0 < kf) (hps : 0 < ps) :
    2 * π * hb * dd / (q ^ 2 * kf * L) * (4 / (3 * π)) * (1 - ps) * L / W = 8 * hb * dd * (1 - ps) / (3 * q ^ 2 * kf * W) := by
  field_simp
  ring

end SidewallScatteringInAMetalWith
